import Mathlib

/-!
# RC wire with uniform repeaters: line equations and Elmore delay

A uniform wire of length LL, with resistance rr and capacitance cc per length and no inductance or leakage, is divided into nn identical inverter-driven stages of length ell. An inverter of size ss has output resistance Ru/ss, input capacitance ss·Cin and output capacitance ss·Cout. Each segment ends on a load capacitance CL, the next inverter's input.

Within a segment, x is the distance from the driver, p the Laplace variable (here real and positive) and kk = √(p·rr·cc). Vx and Ix are the Laplace-transformed voltage and current towards the load at x, both divided by the far-end voltage.

The Elmore stage delay tauS is taken as given: driver resistance times all stage capacitance, plus wire resistance times the sum of half the wire capacitance and the load. TS is the sum of the stage delays; t0S = Ru·(Cin + Cout) is the delay of an inverter directly driving an identical one.
-/

open Real

namespace RcWireWithUniformRepeatersLine

/-- The voltage profile cosh(kk·(ell − x)) + (p·rr·CL/kk)·sinh(kk·(ell − x)) has derivative −rr·Ix with respect to x, which is Ohm's law along the wire. -/
theorem voltage_profile_satisfies_ohms_law (x p ell rr cc CL kk Ix : ℝ) (hx : 0 < x) (hp : 0 < p) (hell : 0 < ell) (hrr : 0 < rr)
    (hcc : 0 < cc) (hCL : 0 < CL) (ekk : kk = √(p * rr * cc))
    (eIx : Ix = kk / rr * sinh (kk * (ell - x)) + p * CL * cosh (kk * (ell - x))) :
    deriv (fun x ↦ cosh (√(p * rr * cc) * (ell - x)) + p * rr * CL / √(p * rr * cc) * sinh (√(p * rr * cc) * (ell - x))) x = (-rr) * Ix := by
  subst eIx ekk
  have hder : HasDerivAt (fun x ↦ cosh (√(p * rr * cc) * (ell - x)) + p * rr * CL / √(p * rr * cc) * sinh (√(p * rr * cc) * (ell - x))) _ x :=
    (((hasDerivAt_id' _).const_sub ell).const_mul (√(p * rr * cc))).cosh.fun_add ((((hasDerivAt_id' _).const_sub ell).const_mul (√(p * rr * cc))).sinh.const_mul (p * rr * CL / √(p * rr * cc)))
  rw [hder.deriv]
  field_simp
  ring

/-- The current profile (kk/rr)·sinh(kk·(ell − x)) + p·CL·cosh(kk·(ell − x)) has derivative −p·cc·Vx with respect to x, which is charge conservation along the wire. -/
theorem current_profile_satisfies_charge_conservation (x p ell rr cc CL kk Vx : ℝ) (hx : 0 < x) (hp : 0 < p) (hell : 0 < ell) (hrr : 0 < rr)
    (hcc : 0 < cc) (hCL : 0 < CL) (ekk : kk = √(p * rr * cc))
    (eVx : Vx = cosh (kk * (ell - x)) + p * rr * CL / kk * sinh (kk * (ell - x))) :
    deriv (fun x ↦ √(p * rr * cc) / rr * sinh (√(p * rr * cc) * (ell - x)) + p * CL * cosh (√(p * rr * cc) * (ell - x))) x = (-p) * cc * Vx := by
  subst eVx ekk
  have hder : HasDerivAt (fun x ↦ √(p * rr * cc) / rr * sinh (√(p * rr * cc) * (ell - x)) + p * CL * cosh (√(p * rr * cc) * (ell - x))) _ x :=
    ((((hasDerivAt_id' _).const_sub ell).const_mul (√(p * rr * cc))).sinh.const_mul (√(p * rr * cc) / rr)).fun_add ((((hasDerivAt_id' _).const_sub ell).const_mul (√(p * rr * cc))).cosh.const_mul (p * CL))
  rw [hder.deriv]
  field_simp
  rw [Real.sq_sqrt (by positivity)]
  ring

/-- At the far end x = ell, the current profile equals p·CL times the voltage profile, so the whole current flows into the load capacitance. -/
theorem profiles_satisfy_load_boundary_condition (p ell rr cc CL : ℝ) (hp : 0 < p) (hell : 0 < ell) (hrr : 0 < rr) (hcc : 0 < cc)
    (hCL : 0 < CL) :
    √(p * rr * cc) / rr * sinh (√(p * rr * cc) * (ell - ell)) + p * CL * cosh (√(p * rr * cc) * (ell - ell)) = p * CL * (cosh (√(p * rr * cc) * (ell - ell)) + p * rr * CL / √(p * rr * cc) * sinh (√(p * rr * cc) * (ell - ell))) := by
  norm_num

/-- The Elmore delay of a stage is the sum of the inverter delay t0S, the wire's own delay rr·cc·ell²/2, the term Ru·cc·ell/ss for the repeater charging the wire, and the term rr·ell·ss·Cin for charging the next repeater through the wire. -/
theorem stage_delay_splits_into_four_terms (ell rr cc Ru Cin Cout ss t0S tauS : ℝ) (hell : 0 < ell) (hrr : 0 < rr) (hcc : 0 < cc)
    (hRu : 0 < Ru) (hCin : 0 < Cin) (hCout : 0 < Cout) (hss : 0 < ss)
    (et0S : t0S = Ru * (Cin + Cout))
    (etauS : tauS = Ru / ss * (ss * Cout + cc * ell + ss * Cin) + rr * ell * (cc * ell / 2 + ss * Cin)) :
    tauS = t0S + rr * cc * ell ^ 2 / 2 + Ru * cc * ell / ss + rr * ell * ss * Cin := by
  subst etauS et0S
  field_simp
  ring

/-- The total delay of nn stages, each of length LL/nn, equals nn·t0S + rr·cc·LL²/(2·nn) + LL·(Ru·cc/ss + rr·Cin·ss). The first two terms do not contain the repeater size ss, and the last does not contain the number of stages nn. -/
theorem line_delay_in_terms_of_stage_number_and_size (rr cc Ru Cin Cout ss nn LL TS t0S : ℝ) (hrr : 0 < rr) (hcc : 0 < cc) (hRu : 0 < Ru)
    (hCin : 0 < Cin) (hCout : 0 < Cout) (hss : 0 < ss) (hnn : 0 < nn) (hLL : 0 < LL)
    (eTS : TS = nn * (Ru / ss * (ss * Cout + cc * (LL / nn) + ss * Cin) + rr * (LL / nn) * (cc * (LL / nn) / 2 + ss * Cin)))
    (et0S : t0S = Ru * (Cin + Cout)) :
    TS = nn * t0S + rr * cc * LL ^ 2 / (2 * nn) + LL * (Ru * cc / ss + rr * Cin * ss) := by
  subst et0S eTS
  field_simp
  ring

end RcWireWithUniformRepeatersLine
